import Mathlib

/-!
# Series permittivity of a laminate with mixed interfaces or delayed growth

A laminate repeats layers of oxides A and B with positive relative permittivities a and b along the normal. For a normal field, the period divided by the effective permittivity is taken as the series sum of thickness over permittivity.

With mixing, dA and dB are the nominal layer thicknesses. Each of the two boundaries per period becomes a layer of thickness w and permittivity ei, taking w/2 from either neighbour. The ratio r is b/a and log is the natural logarithm. For a linear permittivity profile, 1/ei is the mean reciprocal log r/(a(r − 1)), taken as given.

With delayed growth, boundaries are sharp. The factor mm scales the recipe, pA and pB are the nominal thicknesses at mm = 1, and each A or B layer loses the thickness qA or qB. The true period is Lam = mm(pA + pB) − qA − qB.
-/

open Real

namespace SeriesPermittivityOfALaminateWith

/-- The series sum for thicknesses dA − w of A, dB − w of B and 2w of mixed oxide equals the sharp-boundary sum dA/a + dB/b plus wK, where K = 2/ei − 1/a − 1/b. -/
theorem series_sum_with_mixed_interfaces (a b ei w dA dB : ℝ) (ha : 0 < a) (hb : 0 < b) (hei : 0 < ei) (hw : 0 < w) (hdA : 0 < dA)
    (hdB : 0 < dB) :
    (dA - w) / a + (dB - w) / b + 2 * w / ei = dA / a + dB / b + w * (2 / ei - 1 / a - 1 / b) := by
  ring

/-- With b = ar, r ≠ 1, and the linear-profile value log r/(a(r − 1)) inserted for 1/ei, the coefficient K = 2/ei − 1/a − 1/b equals −(r − 1/r − 2 log r)/(a(r − 1)). -/
theorem mixing_coefficient_for_linear_profile (a r : ℝ) (ha : 0 < a) (hr : 0 < r) (hne : a * (r - 1) ≠ 0) :
    2 * log r / (a * (r - 1)) - 1 / a - 1 / (a * r) = (-(r - 1 / r - 2 * log r)) / (a * (r - 1)) := by
  grind

/-- For sharp layers of thicknesses mm·pA − qA and mm·pB − qB, the series sum divided by the true period Lam, which is the reciprocal effective permittivity, is a straight line in 1/Lam. Its intercept is (pA/a + pB/b)/(pA + pB) and its slope is (pA·qB − pB·qA)(1/a − 1/b)/(pA + pB). -/
theorem delayed_growth_inverse_permittivity_linear_in_inverse_period (a b pA pB qA qB mm Lam : ℝ) (ha : 0 < a) (hb : 0 < b) (hpA : 0 < pA) (hpB : 0 < pB)
    (hqA : 0 < qA) (hqB : 0 < qB) (hmm : 0 < mm) (hne : Lam ≠ 0)
    (eLam : Lam = mm * (pA + pB) - qA - qB) :
    ((mm * pA - qA) / a + (mm * pB - qB) / b) / Lam = (pA / a + pB / b) / (pA + pB) + (pA * qB - pB * qA) / (pA + pB) * (1 / a - 1 / b) / Lam := by
  subst eLam
  field_simp
  ring

end SeriesPermittivityOfALaminateWith
